import Mathlib

/-!
# Electron dose in an EUV resist between vacuum and an underlayer

EUV light exposes a resist of thickness ts between vacuum and a semi-infinite underlayer; zs is the depth below the surface. Without attenuation, electron energy is generated at density D₀ in the resist and rs·D₀ in the underlayer, where rs = μᵤ/μ is the ratio of underlayer to resist absorption coefficients. The energy travels up or down with equal probability and is deposited after an exponentially distributed distance of mean Ls in both solids. Energy reaching the vacuum is lost.

Doses are in units of D₀. The resulting profile, taken as given, is
1 − exp(−zs/Ls)/2 − (1−rs)·exp(−(ts−zs)/Ls)/2.
With only the underlayer interface, at distance hs, the dose is
1 + ((rs−1)/2)·exp(−hs/Ls).
In the attenuated-light formula, 0 replaces μ and rs·0 replaces μᵤ.
-/

open Real

namespace ElectronDoseInAnEuvResist

/-- At the bottom of the resist, depth ts, the dose profile takes the value (1 + rs − exp(−ts/Ls))/2. -/
theorem dose_at_resist_bottom (ts Ls rs : ℝ) (hts : 0 < ts) (hLs : 0 < Ls) (hrs : 0 < rs) :
    1 - exp ((-ts) / Ls) / 2 - (1 - rs) * exp ((-(ts - ts)) / Ls) / 2 = (1 + rs - exp ((-ts) / Ls)) / 2 := by
  simp
  ring

/-- At fixed depth zs, the derivative of the dose, in units of D₀, with respect to the absorption ratio rs is exp(−(ts − zs)/Ls)/2. -/
theorem dose_derivative_wrt_absorption_ratio (zs ts Ls rs : ℝ) (hzs : 0 < zs) (hts : 0 < ts) (hLs : 0 < Ls) (hrs : 0 < rs) :
    deriv (fun rs ↦ 1 - exp ((-zs) / Ls) / 2 - (1 - rs) * exp ((-(ts - zs)) / Ls) / 2) rs = exp ((-(ts - zs)) / Ls) / 2 := by
  have hder : HasDerivAt (fun rs ↦ 1 - exp ((-zs) / Ls) / 2 - (1 - rs) * exp ((-(ts - zs)) / Ls) / 2) _ rs :=
    ((((hasDerivAt_id' _).const_sub 1).mul_const (exp ((-(ts - zs)) / Ls))).div_const 2).const_sub (1 - exp ((-zs) / Ls) / 2)
  rw [hder.deriv]
  ring

/-- At the mid-plane, depth ts/2, the dose deficit terms from the vacuum surface and the underlayer add up to ((2 − rs)/2)·exp(−ts/(2·Ls)). -/
theorem midplane_dose_deficit (ts Ls rs : ℝ) (hts : 0 < ts) (hLs : 0 < Ls) (hrs : 0 < rs) :
    exp ((-(ts / 2)) / Ls) / 2 + (1 - rs) * exp ((-(ts - ts / 2)) / Ls) / 2 = (2 - rs) / 2 * exp ((-ts) / (2 * Ls)) := by
  ring

/-- With only the underlayer interface, the derivative of the dose with respect to the distance hs from that interface equals the local deficit, 1 minus the dose, divided by Ls. -/
theorem single_interface_dose_slope (hs Ls rs : ℝ) (hhs : 0 < hs) (hLs : 0 < Ls) (hrs : 0 < rs) :
    deriv (fun hs ↦ 1 + (rs - 1) / 2 * exp ((-hs) / Ls)) hs = (1 - (1 + (rs - 1) / 2 * exp ((-hs) / Ls))) / Ls := by
  have hder : HasDerivAt (fun hs ↦ 1 + (rs - 1) / 2 * exp ((-hs) / Ls)) _ hs :=
    (((hasDerivAt_id' _).fun_neg.div_const Ls).exp.const_mul ((rs - 1) / 2)).const_add 1
  rw [hder.deriv]
  ring

/-- Setting both absorption coefficients to zero at fixed ratio rs in the formula for the dose under attenuated light, in units of D₀, gives the dose profile without attenuation. -/
theorem attenuated_dose_at_zero_attenuation (zs ts Ls rs : ℝ) (hzs : 0 < zs) (hts : 0 < ts) (hLs : 0 < Ls) (hrs : 0 < rs)
    (hne : 2 * (1 - 0 * Ls) ≠ 0) (hne1 : 2 * (1 + 0 * Ls) ≠ 0)
    (hne2 : 2 * (1 + rs * 0 * Ls) ≠ 0) :
    (exp ((-0) * zs) - exp ((-zs) / Ls)) / (2 * (1 - 0 * Ls)) + (exp ((-0) * zs) - exp ((-0) * ts) * exp ((-(ts - zs)) / Ls)) / (2 * (1 + 0 * Ls)) + rs * exp ((-0) * ts) * exp ((-(ts - zs)) / Ls) / (2 * (1 + rs * 0 * Ls)) = 1 - exp ((-zs) / Ls) / 2 - (1 - rs) * exp ((-(ts - zs)) / Ls) / 2 := by
  simp
  ring

end ElectronDoseInAnEuvResist
